import Mathlib

/-!
# Gibbs energies of phases in a metal–nitrogen–oxygen predominance diagram

A metal M at fixed temperature T is in contact with independent reservoirs of ideal N₂ and O₂, with x = ln(p(N₂)/p°), y = ln(p(O₂)/p°) and p° = 1 bar. A pure condensed phase of fixed composition binds p moles of N₂ and q moles of O₂ per mole of metal. Its reduced Gibbs energy relative to the metal is φ = g − p·x − q·y, where g is its standard Gibbs energy of formation divided by RT. Phases with the lowest φ are stable.

In the first theorem, gs1, p1, q1 and gs2, p2, q2 are g, p, q of two arbitrary phases, and lam parametrises the line from (xa, ya) to (xb, yb). In the second, gs2 and gs3 are g of MN (p = ½, q = 0) and MO (p = 0, q = ½); a hypothetical phase MNO (p = q = ½) is assigned g = gs2 + gs3.
-/

open Real

namespace GibbsEnergiesOfPhasesInA

/-- At the point (1 − lam)·(xa, ya) + lam·(xb, yb), the difference in φ between two phases equals (1 − lam) times their difference at (xa, ya) plus lam times their difference at (xb, yb). -/
theorem gibbs_energy_difference_affine_along_chord (lam xa ya xb yb p1 q1 p2 q2 gs1 gs2 : ℝ) :
    gs1 - p1 * ((1 - lam) * xa + lam * xb) - q1 * ((1 - lam) * ya + lam * yb) - (gs2 - p2 * ((1 - lam) * xa + lam * xb) - q2 * ((1 - lam) * ya + lam * yb)) = (1 - lam) * (gs1 - p1 * xa - q1 * ya - (gs2 - p2 * xa - q2 * ya)) + lam * (gs1 - p1 * xb - q1 * yb - (gs2 - p2 * xb - q2 * yb)) := by
  ring

/-- On the line x = 2·gs2, where M and MN have equal φ, the hypothetical phase MNO with g = gs2 + gs3 has the same φ as MO for every y. -/
theorem oxynitride_ties_with_oxide_on_metal_nitride_line (y gs2 gs3 : ℝ) :
    gs2 + gs3 - 2 * gs2 / 2 - y / 2 = gs3 - y / 2 := by
  ring

end GibbsEnergiesOfPhasesInA
